import Mathlib

/-!
# Mass change of an oxide film converted to alumina by trimethylaluminium

Trimethylaluminium (TMA) converts the oxide of an element X of valence z to alumina: 6 XO_{z/2} + 2z Al(CH₃)₃ → z Al₂O₃ + 6 X(CH₃)_z. Oxygen stays in the solid; methyl groups move intact. Mass gains count as positive.

For ZnO, a model cell passes irreversibly, with equal rates k, from Zn₃O₃ (state 0) through Zn₃O₃ with one TMA bound (state 1) to Al₂O₃ (state 2). With x = kt and exposure time t, the state probabilities are P₀ = exp(−x), P₁ = x·exp(−x), P₂ = 1−(1+x)·exp(−x). Here u is TMA's molecular mass and w = 3m(Zn)−2m(Al) the cell's mass loss on full conversion.

The masses of X, Al, O and a methyl group are qX, qA, qO and qM. Per unit area, nX atoms of X have left and sR methyl groups remain, so (z·nX+sR)/3 aluminium atoms have been added.
-/

open Real

namespace MassChangeOfAnOxideFilm

/-- For x > 0, the probability P₁ = x·exp(−x) that a cell holds one bound TMA molecule satisfies the rate equation dP₁/dx = P₀ − P₁, with P₀ = exp(−x). -/
theorem intermediate_state_probability_satisfies_rate_equation (x : ℝ) (hx : 0 < x) :
    deriv (fun x ↦ x * exp (-x)) x = exp (-x) - x * exp (-x) := by
  have hder : HasDerivAt (fun x ↦ x * exp (-x)) _ x :=
    (hasDerivAt_id' _).fun_mul (hasDerivAt_id' _).fun_neg.exp
  rw [hder.deriv]
  ring

/-- The mean mass change of a cell, u·P₁ − w·P₂, equals (w + (u + w)·x)·exp(−x) − w. -/
theorem mean_cell_mass_change_closed_form (x u w : ℝ) (hx : 0 < x) (hu : 0 < u) (hw : 0 < w) :
    u * x * exp (-x) - w * (1 - (1 + x) * exp (-x)) = (w + (u + w) * x) * exp (-x) - w := by
  ring

/-- For x > 0, the derivative of the mean mass change of a cell with respect to the scaled time x is (u − (u + w)·x)·exp(−x). -/
theorem slope_of_mean_cell_mass_change (x u w : ℝ) (hx : 0 < x) (hu : 0 < u) (hw : 0 < w) :
    deriv (fun x ↦ (w + (u + w) * x) * exp (-x) - w) x = (u - (u + w) * x) * exp (-x) := by
  have hder : HasDerivAt (fun x ↦ (w + (u + w) * x) * exp (-x) - w) _ x :=
    ((((hasDerivAt_id' _).const_mul (u + w)).const_add w).fun_mul (hasDerivAt_id' _).fun_neg.exp).sub_const w
  rw [hder.deriv]
  ring

/-- When six formula units of XO_{z/2} become z formula units of Al₂O₃, the relative mass change f, final over initial mass minus one, equals (2z·qA − 6·qX)/(6·qX + 3z·qO). -/
theorem relative_mass_change_from_atomic_masses (z qX qA qO : ℝ) (hz : 0 < z) (hqX : 0 < qX) (hqA : 0 < qA) (hqO : 0 < qO) :
    z * (2 * qA + 3 * qO) / (6 * (qX + z * qO / 2)) - 1 = (2 * z * qA - 6 * qX) / (6 * qX + 3 * z * qO) := by
  field_simp
  ring

/-- Written in masses per unit of valence, the relative mass change f on full conversion of the oxide to alumina equals (qA/3 − qX/z)/(qX/z + qO/2). -/
theorem relative_mass_change_from_mass_per_valence (z qX qA qO : ℝ) (hz : 0 < z) (hqX : 0 < qX) (hqA : 0 < qA) (hqO : 0 < qO) :
    z * (2 * qA + 3 * qO) / (6 * (qX + z * qO / 2)) - 1 = (qA / 3 - qX / z) / (qX / z + qO / 2) := by
  field_simp
  ring

/-- Per unit area, the mass of added aluminium and retained methyl groups minus that of the departed X atoms is the sum of two terms. One is the relative mass change f on full conversion times the consumed oxide mass nX·(qX + z·qO/2), and the other is sR times one third of the TMA mass qA + 3·qM. -/
theorem areal_mass_change_is_conversion_term_plus_methyl_term (z qX qA qO qM nX sR : ℝ) (hz : 0 < z) (hqX : 0 < qX) (hqA : 0 < qA) (hqO : 0 < qO)
    (hqM : 0 < qM) (hnX : 0 < nX) (hsR : 0 < sR) :
    (z * nX + sR) / 3 * qA + sR * qM - nX * qX = (qA / 3 - qX / z) / (qX / z + qO / 2) * nX * (qX + z * qO / 2) + sR * (qA + 3 * qM) / 3 := by
  field_simp
  ring

end MassChangeOfAnOxideFilm
